import Mathlib

/-!
# Roughening threshold of a stressed solid exchanging atoms with a gas

An isotropic, linearly elastic solid (Young's modulus Ey, Poisson ratio nu, plane-strain modulus Eps = Ey/(1−nu²)) has a traction-free surface with constant free energy gs per area. It changes shape only by exchanging atoms with a gas. Beneath a flat surface, σxx = sg (tension positive), σyy = σy, and the elastic energy density is (sg²+σy²−2·nu·sg·σy)/(2·Ey).

A ripple a·cos(kx) along the surface coordinate x, with ak ≪ 1, adds in plane strain, at height z ≤ 0, the first-order stresses
δσxx = −sg·a·k·(2+kz)·exp(kz)·cos(kx),
δσxz = −sg·a·k·(1+kz)·exp(kz)·sin(kx).
Its growth rate is Ds·k·(kk−k), where Ds is a kinetic coefficient. Both kk and kcs denote the critical wavenumber 2·sg²/(gs·Eps). These expressions are taken as given.

For a coherent film on a substrate with equal elastic constants, q is the compressive misfit strain in both in-plane directions. The theorems take x, sg and nu positive.
-/

open Real

namespace RougheningThresholdOfAStressedSolid

/-- At z = 0 the added shear stress δσxz equals sg times the slope of the ripple a·cos(kx), which is the first-order condition of zero tangential traction. -/
theorem surface_shear_stress_eq_stress_times_slope (x k a sg : ℝ) (hx : 0 < x) (hk : 0 < k) (ha : 0 < a) (hsg : 0 < sg) :
    (-sg) * a * k * (1 + k * 0) * exp (k * 0) * sin (k * x) = sg * deriv (fun x ↦ a * cos (k * x)) x := by
  have hder : HasDerivAt (fun x ↦ a * cos (k * x)) _ x :=
    ((hasDerivAt_id' _).const_mul k).cos.const_mul a
  rw [hder.deriv]
  simp
  ring

/-- At z = 0 the total stress sg + δσxx equals sg·(1 − 2ak·cos(kx)). -/
theorem surface_stress_under_ripple (x k a sg : ℝ) (hx : 0 < x) (hk : 0 < k) (ha : 0 < a) (hsg : 0 < sg) :
    sg + (-sg) * a * k * (2 + k * 0) * exp (k * 0) * cos (k * x) = sg * (1 - 2 * a * k * cos (k * x)) := by
  simp
  ring

/-- For σy = nu·sg, the case of zero total strain along y, the elastic energy density beneath the flat surface equals sg²/(2·Eps). -/
theorem flat_energy_density_at_zero_transverse_strain (sg Ey nu Eps : ℝ) (hsg : 0 < sg) (hEy : 0 < Ey) (hnu : 0 < nu) (hne : 1 - nu ^ 2 ≠ 0)
    (hne1 : 2 * Eps ≠ 0) (eEps : Eps = Ey / (1 - nu ^ 2)) :
    (sg ^ 2 + (nu * sg) ^ 2 - 2 * nu * sg * (nu * sg)) / (2 * Ey) = sg ^ 2 / (2 * Eps) := by
  subst eEps
  field_simp
  ring

/-- For equal biaxial stress, σy = sg, the elastic energy density beneath the flat surface equals (1 − nu)·sg²/Ey. -/
theorem flat_energy_density_under_equal_biaxial_stress (sg Ey nu : ℝ) (hsg : 0 < sg) (hEy : 0 < Ey) (hnu : 0 < nu) :
    (sg ^ 2 + sg ^ 2 - 2 * nu * sg * sg) / (2 * Ey) = (1 - nu) * sg ^ 2 / Ey := by
  ring

/-- The critical wavelength 2π/kcs equals π·gs·Ey/((1 − nu²)·sg²). -/
theorem critical_wavelength_in_terms_of_stress (sg Ey gs nu Eps kcs : ℝ) (hsg : 0 < sg) (hEy : 0 < Ey) (hgs : 0 < gs) (hnu : 0 < nu)
    (hne : 1 - nu ^ 2 ≠ 0) (hne1 : gs * Eps ≠ 0) (hne2 : kcs ≠ 0)
    (hne3 : (1 - nu ^ 2) * sg ^ 2 ≠ 0) (eEps : Eps = Ey / (1 - nu ^ 2))
    (ekcs : kcs = 2 * sg ^ 2 / (gs * Eps)) :
    2 * π / kcs = π * gs * Ey / ((1 - nu ^ 2) * sg ^ 2) := by
  subst ekcs eEps
  field_simp

/-- Per unit projected area, the ripple's added surface energy gs·a²k²/4 minus the released elastic energy sg²·a²k/(2·Eps) equals gs·a²·k·(k − kcs)/4. -/
theorem ripple_free_energy_change_factored (k a sg Ey gs nu Eps kcs : ℝ) (hk : 0 < k) (ha : 0 < a) (hsg : 0 < sg) (hEy : 0 < Ey)
    (hgs : 0 < gs) (hnu : 0 < nu) (hne : 1 - nu ^ 2 ≠ 0) (hne1 : gs * Eps ≠ 0)
    (hne2 : 2 * Eps ≠ 0) (eEps : Eps = Ey / (1 - nu ^ 2))
    (ekcs : kcs = 2 * sg ^ 2 / (gs * Eps)) :
    gs * a ^ 2 * k ^ 2 / 4 - sg ^ 2 * a ^ 2 * k / (2 * Eps) = gs * a ^ 2 * k * (k - kcs) / 4 := by
  subst ekcs eEps
  field_simp
  ring

/-- The growth rate Ds·k·(kk − k) equals Ds·kk²/4 minus Ds times the square of the difference between k and half the critical wavenumber kk. -/
theorem growth_rate_completed_square (k kk Ds : ℝ) (hk : 0 < k) (hkk : 0 < kk) (hDs : 0 < Ds) :
    Ds * k * (kk - k) = Ds * kk ^ 2 / 4 - Ds * (k - kk / 2) ^ 2 := by
  ring

/-- For a film whose misfit stress has magnitude Ey·q/(1 − nu), the critical wavelength equals π·gs·(1 − nu)/((1 + nu)·Ey·q²). -/
theorem critical_wavelength_in_terms_of_misfit_strain (Ey gs q nu : ℝ) (hEy : 0 < Ey) (hgs : 0 < gs) (hq : 0 < q) (hnu : 0 < nu)
    (hne : 2 * (Ey * q / (1 - nu)) ^ 2 / (gs * (Ey / (1 - nu ^ 2))) ≠ 0)
    (hne1 : gs * (Ey / (1 - nu ^ 2)) ≠ 0) (hne2 : 1 - nu ≠ 0) (hne3 : 1 - nu ^ 2 ≠ 0) :
    2 * π / (2 * (Ey * q / (1 - nu)) ^ 2 / (gs * (Ey / (1 - nu ^ 2)))) = π * gs * (1 - nu) / ((1 + nu) * Ey * q ^ 2) := by
  field_simp
  ring

end RougheningThresholdOfAStressedSolid
